# With a single U and no Hund's J, the FLL double-counting energy of a shell exceeds that of its subshells by \(U\sum_{i<j}N_iN_j\)

If I treat a correlated shell as one unit in the fully localised limit (FLL), its double-counting energy without the exchange term in Hund's \(J\) is \(\tfrac U2N(N-1)\). If I treat its subshells separately, I get \(\sum_i\tfrac U2N_i(N_i-1)\), where \(N=\sum_iN_i\). The difference should be \(U\sum_{i<j}N_iN_j\), so for \(U>0\) and \(N_i\ge0\) the two energies should agree only when at most one subshell is occupied. I would like to see this made rigorous for fractional occupations too, and checked by machine. What exactly has to be assumed, and what does the difference do to the potentials?

## The excess is the interaction between subshells

Both claims are right. The identity needs no assumption on the signs of \(U\) or the occupations. The vanishing criterion holds whenever \(U\neq0\) and the occupations are non-negative. The double-counting potentials of the two treatments differ on subshell \(k\) by \(U\) times the occupation of all the other subshells.

Write \(E(x)=\tfrac U2x(x-1)\) for the FLL energy at occupation \(x\), and let

\[
\Delta=E(N)-\sum_iE(N_i),\qquad Q=\sum_iN_i^2,\qquad P=\sum_{i<j}N_iN_j .
\]

The linear terms cancel, because the subshell occupations add up to \(N\):

\[
\Delta=\frac U2(N^2-N)-\frac U2(Q-N)=\frac U2(N^2-Q).
\]

The square of the total is a double sum over \(i\) and \(j\). Its diagonal gives \(Q\), and the parts with \(i<j\) and \(j<i\) give \(P\) each:

\[
N^2=\sum_{i,j}N_iN_j=Q+2P,\qquad\text{hence}\qquad \Delta=UP.
\]

Now let \(U\neq0\) and all \(N_i\ge0\). If \(\Delta=0\), then \(P=0\). Since \(P\) is a sum of non-negative products, every product \(N_iN_j\) with \(i<j\) is zero, and two different subshells cannot both be occupied. Conversely, if at most one subshell is occupied, every product contains a zero factor and \(\Delta=0\).

With three or more subshells the sign condition cannot simply be dropped: the occupations \((2,2,-1)\), which are unphysical, give \(P=4-2-2=0\) with three nonzero entries. With one or two subshells it is not needed, because \(P\) then has at most one term.

## Shifted potentials and the largest excess

Fix every occupation except \(N_k\), and put \(R_k=\sum_{j\ne k}N_j\) and \(Q_k=\sum_{j\ne k}N_j^2\). Then

\[
\Delta=\frac U2\left[(N_k+R_k)^2-N_k^2-Q_k\right]
=UR_kN_k+\frac U2(R_k^2-Q_k),
\]

which is affine in \(N_k\), so \(\partial\Delta/\partial N_k=UR_k\).

For \(m\ge1\) subshells, the summed squared deviation from the mean occupation \(N/m\) is

\[
D=\sum_i\left(N_i-\frac Nm\right)^2
=Q-\frac{2N^2}{m}+\frac{N^2}{m}=Q-\frac{N^2}{m}.
\]

Substituting \(Q=N^2/m+D\) gives

\[
\Delta=\frac U2\left(1-\frac1m\right)N^2-\frac U2D .
\]

For \(U>0\) the last term can only lower \(\Delta\), and it vanishes exactly when \(D=0\), that is, when all subshells have occupation \(N/m\). At a given total, the excess is therefore largest for equal occupations. For \(m=1\) both the bound and the excess are zero.

## What the Lean statements say

The type `ι` labels the subshells and is finite. The function `N : ι → ℝ` gives their occupations, which may be fractional. The real number `U` is one interaction strength shared by the whole shell.

- `fllEnergy U N` is \(E(N)\). In this definition `N` is a single real number, the occupation of a shell or subshell, and not the function above. This form is postulated. For an integer occupation it is \(U\) times the number of electron pairs, and the FLL prescription extends that count to fractional occupations. The exchange term with Hund's \(J\), which the full FLL expression also carries, is set to zero here.
- `splittingExcess U N` is \(\Delta\), defined as the energy difference itself. The pair formula is therefore a theorem about it.
- `intershellPairs N` is \(P\). The `LinearOrder` on `ι` serves only to count each unordered pair once, as `i < j`; it implies no energetic ordering of the subshells.

The main identity is `splittingExcess_eq_pairs`. It holds for all real `U` and `N`, and also for an empty set of subshells, where both sides are zero.

The criterion is `splittingExcess_eq_zero_iff`, with hypotheses `hU : U ≠ 0` and `hN : ∀ i, 0 ≤ N i`; your case \(U>0\) is included. "At most one subshell is occupied" reads `∀ i j, N i ≠ 0 → N j ≠ 0 → i = j`: any two occupied subshells are the same one. An entirely empty shell satisfies this.

In `hasDerivAt_splittingExcess`, `Function.update N k y` replaces the occupation of subshell `k` by `y` and leaves the others alone. The theorem gives the derivative at every real `x`, and `univ.erase k` is the set of all the other subshells.

The last two theorems assume `Nonempty ι`, so that there is a mean occupation, and `Fintype.card ι` is \(m\). They put no sign condition on the occupations.

Orbital capacities are not part of the model. Equal occupation of \(t_{2g}\) and \(e_g\), for instance, is physically possible only up to a total of 8 electrons, because \(e_g\) holds at most 4. Spin resolution and interactions that differ between subshells are also left out.

```lean
import Mathlib

open Finset

namespace FLLSubshellSplitting

noncomputable section

variable {ι : Type*} [Fintype ι]

/-- The fully localised limit (FLL) double-counting energy of a shell with interaction `U` and
occupation `N`, without the exchange term. -/
def fllEnergy (U N : ℝ) : ℝ := U / 2 * N * (N - 1)

/-- The FLL energy of the whole shell minus the sum of the FLL energies of its subshells. -/
def splittingExcess (U : ℝ) (N : ι → ℝ) : ℝ :=
  fllEnergy U (∑ i, N i) - ∑ i, fllEnergy U (N i)

/-- The sum of `N i * N j` over unordered pairs of distinct subshells, each pair being
counted once, with `i < j`. -/
def intershellPairs [LinearOrder ι] (N : ι → ℝ) : ℝ :=
  ∑ i, ∑ j ∈ univ.filter (fun j => i < j), N i * N j

/-- The splitting excess is `U / 2` times the square of the total occupation minus the sum
of the squared subshell occupations. -/
theorem splittingExcess_eq_squares (U : ℝ) (N : ι → ℝ) :
    splittingExcess U N = U / 2 * ((∑ i, N i) ^ 2 - ∑ i, N i ^ 2) := by
  have h : ∑ i, fllEnergy U (N i) = U / 2 * ∑ i, N i ^ 2 - U / 2 * ∑ i, N i := by
    rw [mul_sum, mul_sum, ← sum_sub_distrib]
    refine sum_congr rfl (fun i _ => ?_)
    unfold fllEnergy
    ring
  -- the terms linear in the occupations cancel
  rw [splittingExcess, h, fllEnergy]
  ring

/-- The squared total occupation is the sum of the squared subshell occupations plus twice
the sum over distinct pairs. -/
theorem sq_total_eq [LinearOrder ι] (N : ι → ℝ) :
    (∑ i, N i) ^ 2 = ∑ i, N i ^ 2 + 2 * intershellPairs N := by
  have h1 : (∑ i, N i) ^ 2 = ∑ i, ∑ j, N i * N j := by
    rw [sq, Finset.sum_mul_sum]
  -- each ordered pair lies above, below or on the diagonal
  have h2 : ∀ i j, N i * N j = (if i < j then N i * N j else 0)
      + (if j < i then N j * N i else 0) + (if i = j then N i ^ 2 else 0) := by
    intro i j
    rcases lt_trichotomy i j with h | h | h
    · rw [if_pos h, if_neg (lt_asymm h), if_neg (ne_of_lt h)]
      ring
    · subst h
      simp [sq]
    · rw [if_neg (lt_asymm h), if_pos h, if_neg (ne_of_gt h)]
      ring
  have h3 : ∑ i, ∑ j, (if i < j then N i * N j else 0) = intershellPairs N := by
    simp only [intershellPairs, Finset.sum_filter]
  have h4 : ∑ i, ∑ j, (if j < i then N j * N i else 0) = intershellPairs N := by
    rw [Finset.sum_comm]
    exact h3
  have h5 : ∑ i, ∑ j, (if i = j then N i ^ 2 else 0) = ∑ i, N i ^ 2 := by simp
  rw [h1, sum_congr rfl (fun i _ => sum_congr rfl (fun j _ => h2 i j))]
  simp only [Finset.sum_add_distrib]
  rw [h3, h4, h5]
  ring

/-- The FLL energy of a shell exceeds the summed FLL energies of its subshells by `U` times
the sum of `N i * N j` over unordered distinct pairs of subshells. -/
theorem splittingExcess_eq_pairs [LinearOrder ι] (U : ℝ) (N : ι → ℝ) :
    splittingExcess U N = U * intershellPairs N := by
  rw [splittingExcess_eq_squares, sq_total_eq]
  ring

/-- For a nonzero interaction and non-negative occupations, the splitting excess vanishes
exactly when at most one subshell is occupied. -/
theorem splittingExcess_eq_zero_iff [LinearOrder ι] {U : ℝ} (hU : U ≠ 0) {N : ι → ℝ}
    (hN : ∀ i, 0 ≤ N i) :
    splittingExcess U N = 0 ↔ ∀ i j, N i ≠ 0 → N j ≠ 0 → i = j := by
  rw [splittingExcess_eq_pairs, mul_eq_zero, or_iff_right hU]
  unfold intershellPairs
  constructor
  · intro h
    -- a vanishing sum of non-negative products has only vanishing terms
    have key : ∀ i j, i < j → N i * N j = 0 := by
      intro i j hij
      have a := (sum_eq_zero_iff_of_nonneg (fun i _ =>
        sum_nonneg (fun j _ => mul_nonneg (hN i) (hN j)))).1 h i (mem_univ i)
      exact (sum_eq_zero_iff_of_nonneg (fun j _ =>
        mul_nonneg (hN i) (hN j))).1 a j (by simp [hij])
    intro i j hi hj
    rcases lt_trichotomy i j with hij | hij | hij
    · exact absurd (key i j hij) (mul_ne_zero hi hj)
    · exact hij
    · exact absurd (key j i hij) (mul_ne_zero hj hi)
  · intro H
    refine sum_eq_zero (fun i _ => sum_eq_zero (fun j hj => ?_))
    by_contra h
    have hij : i < j := (mem_filter.1 hj).2
    exact (ne_of_lt hij) (H i j (left_ne_zero_of_mul h) (right_ne_zero_of_mul h))

/-- The derivative of the splitting excess with respect to the occupation of subshell `k`
is `U` times the total occupation of the other subshells. -/
theorem hasDerivAt_splittingExcess [DecidableEq ι] (U : ℝ) (N : ι → ℝ) (k : ι) (x : ℝ) :
    HasDerivAt (fun y => splittingExcess U (Function.update N k y))
      (U * ∑ j ∈ univ.erase k, N j) x := by
  have hs : ∀ (y : ℝ) (f : ℝ → ℝ), ∑ i, f (Function.update N k y i)
      = f y + ∑ i ∈ univ.erase k, f (N i) := by
    intro y f
    rw [← Finset.add_sum_erase _ _ (mem_univ k)]
    simp only [Function.update_self]
    congr 1
    exact sum_congr rfl (fun i hi => by
      rw [Function.update_of_ne (ne_of_mem_erase hi)])
  -- the excess is affine in the occupation of a single subshell
  have hy : ∀ y, splittingExcess U (Function.update N k y)
      = (U * ∑ j ∈ univ.erase k, N j) * y
        + U / 2 * ((∑ j ∈ univ.erase k, N j) ^ 2 - ∑ j ∈ univ.erase k, N j ^ 2) := by
    intro y
    have h1 : ∑ i, Function.update N k y i = y + ∑ i ∈ univ.erase k, N i :=
      hs y (fun z => z)
    have h2 : ∑ i, Function.update N k y i ^ 2 = y ^ 2 + ∑ i ∈ univ.erase k, N i ^ 2 :=
      hs y (fun z => z ^ 2)
    rw [splittingExcess_eq_squares, h1, h2]
    ring
  rw [funext hy]
  exact (((hasDerivAt_id' x).const_mul _).add_const _).congr_deriv (mul_one _)

/-- The splitting excess is a term fixed by `U`, the total occupation and the number of subshells,
minus `U / 2` times the summed squared deviations from the mean occupation. -/
theorem splittingExcess_eq_sub_deviations [Nonempty ι] (U : ℝ) (N : ι → ℝ) :
    splittingExcess U N = U / 2 * (1 - 1 / (Fintype.card ι : ℝ)) * (∑ i, N i) ^ 2
      - U / 2 * ∑ i, (N i - (∑ j, N j) / (Fintype.card ι : ℝ)) ^ 2 := by
  have hm : (Fintype.card ι : ℝ) ≠ 0 := Nat.cast_ne_zero.2 Fintype.card_ne_zero
  have hc : ∀ c : ℝ, ∑ i, (N i - c) ^ 2
      = ∑ i, N i ^ 2 - 2 * c * ∑ i, N i + (Fintype.card ι : ℝ) * c ^ 2 := by
    intro c
    have e : ∀ i, (N i - c) ^ 2 = N i ^ 2 - 2 * c * N i + c ^ 2 := fun i => by ring
    simp only [e, sum_add_distrib, sum_sub_distrib, ← mul_sum, sum_const, card_univ,
      nsmul_eq_mul]
  rw [splittingExcess_eq_squares, hc]
  generalize (∑ i, N i) = S
  generalize (∑ i, N i ^ 2) = Q
  field_simp
  ring

/-- For `U > 0` the splitting excess at given total occupation is bounded above, and the
bound is attained exactly when all subshells have the mean occupation. -/
theorem splittingExcess_le_and_eq_iff [Nonempty ι] {U : ℝ} (hU : 0 < U) (N : ι → ℝ) :
    splittingExcess U N ≤ U / 2 * (1 - 1 / (Fintype.card ι : ℝ)) * (∑ i, N i) ^ 2 ∧
    (splittingExcess U N = U / 2 * (1 - 1 / (Fintype.card ι : ℝ)) * (∑ i, N i) ^ 2 ↔
      ∀ i, N i = (∑ j, N j) / (Fintype.card ι : ℝ)) := by
  rw [splittingExcess_eq_sub_deviations]
  have hU2 : 0 < U / 2 := half_pos hU
  refine ⟨sub_le_self _ (mul_nonneg hU2.le (sum_nonneg (fun i _ => sq_nonneg _))), ?_⟩
  rw [sub_eq_self, mul_eq_zero, or_iff_right (ne_of_gt hU2),
    sum_eq_zero_iff_of_nonneg (fun i _ => sq_nonneg _)]
  constructor
  · intro h i
    exact sub_eq_zero.1 (pow_eq_zero_iff (two_ne_zero)|>.1 (h i (mem_univ i)))
  · intro h i _
    rw [sub_eq_zero.2 (h i)]
    norm_num

end

end FLLSubshellSplitting
```

```lean
#print axioms FLLSubshellSplitting.splittingExcess_eq_pairs
#print axioms FLLSubshellSplitting.splittingExcess_eq_zero_iff
#print axioms FLLSubshellSplitting.hasDerivAt_splittingExcess
#print axioms FLLSubshellSplitting.splittingExcess_le_and_eq_iff
```

```
'FLLSubshellSplitting.splittingExcess_eq_pairs' depends on axioms: [propext, Classical.choice, Quot.sound]
'FLLSubshellSplitting.splittingExcess_eq_zero_iff' depends on axioms: [propext, Classical.choice, Quot.sound]
'FLLSubshellSplitting.hasDerivAt_splittingExcess' depends on axioms: [propext, Classical.choice, Quot.sound]
'FLLSubshellSplitting.splittingExcess_le_and_eq_iff' depends on axioms: [propext, Classical.choice, Quot.sound]
```

## How the proofs follow the algebra

**Cancellation of the linear terms.** In `splittingExcess_eq_squares`, the auxiliary equation `h` rewrites the summed subshell energies as \(\tfrac U2Q-\tfrac U2N\). After the definitions are unfolded, `ring` removes the linear terms.

**Splitting the square.** `sq_total_eq` first writes \(N^2\) as a double sum (`h1`). Then `h2` sorts each ordered pair by `lt_trichotomy` into \(i<j\), \(j<i\) or \(i=j\). The first part is \(P\) by definition (`h3`). The second becomes the first when `Finset.sum_comm` exchanges the order of summation (`h4`), and the diagonal gives \(Q\) (`h5`). Combining this with the previous lemma proves `splittingExcess_eq_pairs`.

**The vanishing criterion.** The proof of `splittingExcess_eq_zero_iff` starts from \(UP=0\) and uses `hU` to reduce it to \(P=0\). The statement `key` says that every product with \(i<j\) is zero. It comes from two uses of `sum_eq_zero_iff_of_nonneg`, one for the outer sum and one for the inner. Two distinct occupied subshells would then contradict `mul_ne_zero`. In the other direction, a nonzero product would make both of its factors nonzero, and the assumption would force \(i=j\) against \(i<j\).

**The derivative.** In `hasDerivAt_splittingExcess`, `hs` separates the term of subshell `k` from a sum over any function of the occupations. It is used once for the occupations and once for their squares. The result, `hy`, is the affine formula derived above, and its slope is the derivative.

**The bound.** `splittingExcess_eq_sub_deviations` expands the squared deviations from an arbitrary number `c` in `hc`, then sets `c` to the mean; `field_simp` and `ring` finish the algebra. In `splittingExcess_le_and_eq_iff`, the inequality holds because a non-negative quantity is subtracted. Equality forces that quantity to vanish, hence each squared deviation, hence each deviation.

## A t2g–eg example in DFT+U

Within this one-parameter form of DFT+U, the identity gives the energy at stake when the double counting is evaluated per subshell instead of per shell. Take a \(d\) shell with \(U=4\) eV, three electrons in \(t_{2g}\) and one in \(e_g\). These are illustrative numbers:

| Double counting | Energy | Potential on \(t_{2g}\) | Potential on \(e_g\) |
|---|---:|---:|---:|
| whole shell | 24 eV | 14 eV | 14 eV |
| separate subshells | 12 eV | 10 eV | 2 eV |
| difference | 12 eV | 4 eV | 12 eV |

The potentials are the derivatives \(U(N-\tfrac12)\) and \(U(N_i-\tfrac12)\). DFT+U subtracts them. If the Hubbard interaction term is left unchanged, going from whole-shell to separate double counting therefore raises \(e_g\) relative to \(t_{2g}\) by 8 eV at these fixed occupations.

The practical point is to partition both terms in the same way. Suppose the interaction energy is \(\tfrac U2\sum_{a\ne b}n_an_b\) over spin-orbitals \(a,b\) with occupations \(n_a\). With \(N_i\) the sum of the \(n_a\) over the spin-orbitals of subshell \(i\), its part between different subshells is then also \(U\sum_{i<j}N_iN_j\). Omitting that part along with the excess leaves the total correction unchanged; omitting only one of them shifts it by \(U\sum_{i<j}N_iN_j\), up to sign. In a code, the thing to check is whether the occupation entering the double-counting routine is summed over the same set of orbitals as the interaction term.

## Counting ordered pairs

The pair sum could also have been modelled as a sum over all ordered pairs with \(i\ne j\), with prefactor \(U/2\). The subshell labels would then need no linear order, and the identity would read

\[
\Delta=\frac U2\sum_{i\ne j}N_iN_j .
\]

The physics and the vanishing criterion would stay the same. The version with `i < j` needs the order on the labels, but it shows each pair of subshells once, with its full interaction energy \(UN_iN_j\).
